import Mathlib

/-!
# Absorption and phase of a Rydberg polariton passing a stored excitation

A weak, stationary probe crosses a uniform one-dimensional cloud of cold cesium atoms under resonant electromagnetically induced transparency (ladder 6S–6P–nS, control Rabi frequency Ω_c). Ns is the number density, ds the probe dipole matrix element, ls the probe wavelength, ep the vacuum permittivity ε₀, and hb is ħ. With k = 2π/ls, the two-level intensity absorption coefficient is α = 2k·Ns·ds²/(ep·hb·Γ). The only decay is spontaneous emission from 6P, at the free-space rate Γ = k³·ds²/(3π·ep·hb).

A Rydberg excitation stored at z = 0 shifts the nS level of the other atoms by C₆/z⁶. The blockade radius z_b is defined by |C₆|/z_b⁶ = ħΩ_c²/(2Γ), and x = z/z_b. To first order in the probe field, the atomic response gives a phase per unit length of magnitude α·x⁶/(2(1 + x¹²)). These expressions for α, Γ and the phase are taken as premises.
-/

open Real

namespace AbsorptionAndPhaseOfARydberg

/-- With the free-space spontaneous emission rate inserted for Γ, the two-level intensity absorption coefficient α equals 3·ls²·Ns/(2π). -/
theorem absorption_coefficient_from_wavelength_and_density (Ns ds ep hb ls : ℝ) (hNs : 0 < Ns) (hds : 0 < ds) (hep : 0 < ep) (hhb : 0 < hb)
    (hls : 0 < ls) :
    2 * (2 * π / ls) * Ns * ds ^ 2 / (ep * hb * ((2 * π / ls) ^ 3 * ds ^ 2 / (3 * π * ep * hb))) = 3 * ls ^ 2 * Ns / (2 * π) := by
  field_simp

/-- For x > 0, one quarter minus the magnitude of the phase per unit length, in units of α, equals (1 − x⁶)²/(4(1 + x¹²)). -/
theorem quarter_minus_local_phase_eq_square_ratio (x : ℝ) (hx : 0 < x) :
    1 / 4 - x ^ 6 / (2 * (1 + x ^ 12)) = (1 - x ^ 6) ^ 2 / (4 * (1 + x ^ 12)) := by
  field_simp
  ring

end AbsorptionAndPhaseOfARydberg
